import Mathlib

/-!
# Lattice KPZ equation on a four-site ring: identities for a Gaussian trial density

The Kardar–Parisi–Zhang equation ∂ₜh = ν∂ₓ²h + (λ/2)(∂ₓh)² + η describes a growing surface; nu is ν and lam is λ. It is discretised on a ring of four sites with spacing a and heights h1, h2, h3, h4. The noise is Gaussian with covariance 2(Dn/a)δⱼₖδ(t−t′). The bond slopes are u1 = (h2−h1)/a, u2 = (h3−h2)/a, and so on cyclically. The drift of h2 has the linear part G2 = nu·(u2−u1)/a and the nonlinear part Q2 = lam·(u2² + u2·u1 + u1²)/6.

The trial stationary density is P ∝ exp(−E), with E = a·Σuⱼ²/(2·As), where As sets the slope variance. The linear drift and the noise give the Fokker–Planck probability current G2·P − (Dn/a)·∂P/∂h2 along h2. Derivatives are taken with respect to h2 with the other heights fixed. The parameters a, As, nu, Dn and lam are taken positive.
-/

open Real

namespace LatticeKpzEquationOnAFour

/-- On the four-site ring, the derivative of E with respect to the height h2 is (u1 − u2)/As. -/
theorem gaussian_exponent_height_derivative (a As h1 h2 h3 h4 u1 u2 : ℝ) (ha : 0 < a) (hAs : 0 < As) (eu1 : u1 = (h2 - h1) / a)
    (eu2 : u2 = (h3 - h2) / a) :
    deriv (fun h2 ↦ a * (((h2 - h1) / a) ^ 2 + ((h3 - h2) / a) ^ 2 + ((h4 - h3) / a) ^ 2 + ((h1 - h4) / a) ^ 2) / (2 * As)) h2 = (u1 - u2) / As := by
  subst eu2 eu1
  have hder : HasDerivAt (fun h2 ↦ a * (((h2 - h1) / a) ^ 2 + ((h3 - h2) / a) ^ 2 + ((h4 - h3) / a) ^ 2 + ((h1 - h4) / a) ^ 2) / (2 * As)) _ h2 :=
    ((((((((hasDerivAt_id' _).sub_const h1).div_const a).fun_pow 2).fun_add ((((hasDerivAt_id' _).const_sub h3).div_const a).fun_pow 2)).add_const (((h4 - h3) / a) ^ 2)).add_const (((h1 - h4) / a) ^ 2)).const_mul a).div_const (2 * As)
  rw [hder.deriv]
  grind

/-- The combination G2 + (Dn/a)·∂E/∂h2, which is the probability current from the linear drift and the noise divided by P, equals (nu − Dn/As)·(u2 − u1)/a. -/
theorem linear_probability_current_factorises (nu Dn a As h1 h2 h3 h4 u1 u2 G2 : ℝ) (hnu : 0 < nu) (hDn : 0 < Dn) (ha : 0 < a)
    (hAs : 0 < As) (eu1 : u1 = (h2 - h1) / a) (eu2 : u2 = (h3 - h2) / a)
    (eG2 : G2 = nu * (u2 - u1) / a) :
    G2 + Dn / a * deriv (fun h2 ↦ a * (((h2 - h1) / a) ^ 2 + ((h3 - h2) / a) ^ 2 + ((h4 - h3) / a) ^ 2 + ((h1 - h4) / a) ^ 2) / (2 * As)) h2 = (nu - Dn / As) * (u2 - u1) / a := by
  subst eG2 eu2 eu1
  have hder : HasDerivAt (fun h2 ↦ a * (((h2 - h1) / a) ^ 2 + ((h3 - h2) / a) ^ 2 + ((h4 - h3) / a) ^ 2 + ((h1 - h4) / a) ^ 2) / (2 * As)) _ h2 :=
    ((((((((hasDerivAt_id' _).sub_const h1).div_const a).fun_pow 2).fun_add ((((hasDerivAt_id' _).const_sub h3).div_const a).fun_pow 2)).add_const (((h4 - h3) / a) ^ 2)).add_const (((h1 - h4) / a) ^ 2)).const_mul a).div_const (2 * As)
  rw [hder.deriv]
  grind

/-- The derivative of the nonlinear drift at site 2 with respect to the height h2 is lam/(6a) times the difference u1 − u2 of the neighbouring slopes. -/
theorem nonlinear_drift_derivative_eq_slope_difference (lam a h1 h2 h3 u1 u2 : ℝ) (hlam : 0 < lam) (ha : 0 < a) (eu1 : u1 = (h2 - h1) / a)
    (eu2 : u2 = (h3 - h2) / a) :
    deriv (fun h2 ↦ lam * (((h3 - h2) / a) ^ 2 + (h3 - h2) / a * ((h2 - h1) / a) + ((h2 - h1) / a) ^ 2) / 6) h2 = lam * (u1 - u2) / (6 * a) := by
  subst eu2 eu1
  have hder : HasDerivAt (fun h2 ↦ lam * (((h3 - h2) / a) ^ 2 + (h3 - h2) / a * ((h2 - h1) / a) + ((h2 - h1) / a) ^ 2) / 6) _ h2 :=
    (((((((hasDerivAt_id' _).const_sub h3).div_const a).fun_pow 2).fun_add ((((hasDerivAt_id' _).const_sub h3).div_const a).fun_mul (((hasDerivAt_id' _).sub_const h1).div_const a))).fun_add ((((hasDerivAt_id' _).sub_const h1).div_const a).fun_pow 2)).const_mul lam).div_const 6
  rw [hder.deriv]
  ring

/-- On the four-site ring, the product of the nonlinear drift Q2 and ∂E/∂h2 is lam/(6·As) times the difference u1³ − u2³ of the cubes of the neighbouring slopes. -/
theorem nonlinear_drift_times_exponent_derivative_eq_cube_difference (lam a As h1 h2 h3 h4 u1 u2 Q2 : ℝ) (hlam : 0 < lam) (ha : 0 < a) (hAs : 0 < As)
    (eu1 : u1 = (h2 - h1) / a) (eu2 : u2 = (h3 - h2) / a)
    (eQ2 : Q2 = lam * (u2 ^ 2 + u2 * u1 + u1 ^ 2) / 6) :
    Q2 * deriv (fun h2 ↦ a * (((h2 - h1) / a) ^ 2 + ((h3 - h2) / a) ^ 2 + ((h4 - h3) / a) ^ 2 + ((h1 - h4) / a) ^ 2) / (2 * As)) h2 = lam * (u1 ^ 3 - u2 ^ 3) / (6 * As) := by
  subst eQ2 eu2 eu1
  have hder : HasDerivAt (fun h2 ↦ a * (((h2 - h1) / a) ^ 2 + ((h3 - h2) / a) ^ 2 + ((h4 - h3) / a) ^ 2 + ((h1 - h4) / a) ^ 2) / (2 * As)) _ h2 :=
    ((((((((hasDerivAt_id' _).sub_const h1).div_const a).fun_pow 2).fun_add ((((hasDerivAt_id' _).const_sub h3).div_const a).fun_pow 2)).add_const (((h4 - h3) / a) ^ 2)).add_const (((h1 - h4) / a) ^ 2)).const_mul a).div_const (2 * As)
  rw [hder.deriv]
  grind

end LatticeKpzEquationOnAFour
